import Mathlib

/-!
# Heating strength and thermal feedback of an activated breakdown path

A breakdown path at the uniform temperature T is held at a fixed voltage V. It carries the current I₀ exp(−E/(kB T)), turns all the electrical power into heat, and loses heat at the rate G(T − T₀) to surroundings at T₀. The prefactor I₀, the activation energy E and the thermal conductance G are positive constants.

In the theorems, y = T/T₀ is the reduced temperature and a = E/(kB T₀) the reduced activation energy. Balancing heating and loss gives the heating strength of a steady state, V I₀/(G T₀) = (y − 1) exp(a/y). The feedback a(y − 1)/y² is the fraction of the restoring heat loss that extra Joule heat cancels for a small deviation from a steady state.
-/

open Real

namespace HeatingStrengthAndThermalFeedbackOf

/-- The derivative of the steady-state heating strength with respect to the reduced temperature y, at fixed a, is exp(a/y)(y² − a y + a)/y². -/
theorem deriv_steady_heating_strength (y a : ℝ) (hy : 0 < y) (ha : 0 < a) :
    deriv (fun y ↦ (y - 1) * exp (a / y)) y = exp (a / y) * (y ^ 2 - a * y + a) / y ^ 2 := by
  have hder : HasDerivAt (fun y ↦ (y - 1) * exp (a / y)) _ y :=
    ((hasDerivAt_id' _).sub_const 1).fun_mul ((hasDerivAt_const _ a).fun_div (hasDerivAt_id' _) (by positivity)).exp
  rw [hder.deriv]
  field_simp
  ring

/-- The derivative of the feedback a(y − 1)/y² with respect to the reduced temperature y, at fixed a, is a(2 − y)/y³. -/
theorem deriv_thermal_feedback (y a : ℝ) (hy : 0 < y) (ha : 0 < a) :
    deriv (fun y ↦ a * (y - 1) / y ^ 2) y = a * (2 - y) / y ^ 3 := by
  have hder : HasDerivAt (fun y ↦ a * (y - 1) / y ^ 2) _ y :=
    (((hasDerivAt_id' _).sub_const 1).const_mul a).fun_div ((hasDerivAt_id' _).fun_pow 2) (by positivity)
  rw [hder.deriv]
  field_simp
  ring

/-- Where the steady-state heating strength is nonzero, its logarithmic slope with respect to the reduced temperature rise y − 1 equals one minus the feedback. -/
theorem log_slope_heating_strength_eq_one_sub_feedback (y a : ℝ) (hy : 0 < y) (ha : 0 < a) (hne : (y - 1) * exp (a / y) ≠ 0) :
    (y - 1) * deriv (fun y ↦ (y - 1) * exp (a / y)) y / ((y - 1) * exp (a / y)) = 1 - a * (y - 1) / y ^ 2 := by
  have hder : HasDerivAt (fun y ↦ (y - 1) * exp (a / y)) _ y :=
    ((hasDerivAt_id' _).sub_const 1).fun_mul ((hasDerivAt_const _ a).fun_div (hasDerivAt_id' _) (by positivity)).exp
  rw [hder.deriv]
  grind

end HeatingStrengthAndThermalFeedbackOf
